import Mathlib

/-!
# Phonon transmission and occupation at an interface between two solids

Phonons carry heat across the interface between solids 1 and 2. The lattice motion is harmonic, and incident phonons of angular frequency ω have the Bose–Einstein mean number 1/(exp(w/t) − 1), where t is the temperature and w = ħω/k_B.

Two contacts are considered, and a and b have a different meaning in each. At the flat bonded contact, shear waves are polarised parallel to the interface and perpendicular to the plane of incidence. There a = Z₁μ₁ and b = Z₂μ₂, with Zᵢ the density times the shear speed and μᵢ the cosine of the angle between wavevector and interface normal. The reflected displacement amplitude is (a − b)/(a + b) for unit incident amplitude.

At the diffuse contact, phonons lose all memory of their origin, and both solids have Debye spectra. There a and b are the sums of 1/c² over the phonon branches of solids 1 and 2, with c the sound speed of the branch.
-/

open Real

namespace PhononTransmissionAndOccupationAtAn

/-- The derivative of the mean phonon number with respect to temperature, at fixed frequency, is (x/t)·eˣ/(eˣ − 1)² with x = w/t. -/
theorem deriv_phonon_occupation_wrt_temperature (w t : ℝ) (hw : 0 < w) (ht : 0 < t) (hne : exp (w / t) - 1 ≠ 0)
    (hne1 : (exp (w / t) - 1) ^ 2 ≠ 0) :
    deriv (fun t ↦ 1 / (exp (w / t) - 1)) t = w / t / t * exp (w / t) / (exp (w / t) - 1) ^ 2 := by
  have hder : HasDerivAt (fun t ↦ 1 / (exp (w / t) - 1)) _ t :=
    (hasDerivAt_const _ 1).fun_div (((hasDerivAt_const _ w).fun_div (hasDerivAt_id' _) (by positivity)).exp.sub_const 1) hne
  rw [hder.deriv]
  ring

/-- For the shear wave at the flat bonded contact, one minus the squared reflection amplitude equals 4ab/(a + b)². -/
theorem flat_contact_one_sub_reflection_sq (a b : ℝ) (ha : 0 < a) (hb : 0 < b) :
    1 - ((a - b) / (a + b)) ^ 2 = 4 * a * b / (a + b) ^ 2 := by
  field_simp
  ring

/-- For the diffuse contact, the transmission α₁ = b/(a + b) from solid 1 to solid 2 satisfies the balance α₁a = (1 − α₁)b between the two directions. -/
theorem diffuse_transmission_satisfies_balance (a b : ℝ) (ha : 0 < a) (hb : 0 < b) :
    b / (a + b) * a = (1 - b / (a + b)) * b := by
  field_simp
  ring

end PhononTransmissionAndOccupationAtAn
